import Mathlib

/-!
# The composition line of a Ti/Si₃N₄ diffusion couple and a crossing of it

Pure Ti and Si₃N₄ are annealed as a planar, semi-infinite couple without voids or gas exchange, with one constant volume per mole of atoms and stoichiometric compounds. Compositions are atomic fractions x_Ti, x_Si, x_N. The function s = 4x_Si − 3x_N vanishes at both end compositions, and conservation of atoms makes its integral across the couple zero. The variable lam parametrizes the line joining Ti (lam = 0) to Si₃N₄ (lam = 1): x_Si = 3·lam/7, x_N = 4·lam/7, x_Ti = 1 − lam.

In the proposed sequence Ti(N) / Ti₅Si₃ / TiN / Si₃N₄, the variable a is the nitrogen atomic fraction of the metal at its interface with the silicide. There s = −3a, while s = 3/2 in Ti₅Si₃. Composition jumps at interfaces are bridged by straight segments; one running from s₁ to s₂ of opposite sign reaches s = 0 at the fraction s₁/(s₁ − s₂) of its length.
-/

open Real

namespace TheCompositionLineOfATi

/-- For lam > 0, the composition x_Si = 3·lam/7, x_N = 4·lam/7 satisfies 4x_Si = 3x_N, that is, s = 0. -/
theorem silicon_nitrogen_balance_on_end_member_line (lam : ℝ) (hlam : 0 < lam) :
    4 * (3 * lam / 7) = 3 * (4 * lam / 7) := by
  ring

/-- For a nitrogen fraction a > 0, the crossing fraction s₁/(s₁ − s₂) of the segment from Ti(N), with s₁ = −3a, to Ti₅Si₃, with s₂ = 3/2, equals 2a/(1 + 2a). The denominator s₁ − s₂ is taken to be nonzero. -/
theorem crossing_fraction_from_metal_to_silicide (a : ℝ) (ha : 0 < a) (hne : (-3) * a - 3 / 2 ≠ 0) :
    (-3) * a / ((-3) * a - 3 / 2) = 2 * a / (1 + 2 * a) := by
  grind

end TheCompositionLineOfATi
